import Mathlib

/-!
# Singlet and triplet pair energies in closed-shell second-order F12 theory

The setting is the explicitly correlated (F12) second-order energy of a closed shell with real orbitals, assuming the generalised and extended Brillouin conditions. Let f be the correlation factor, g = 1/r₁₂, Q the projector onto the explicitly correlated space, and H = F₁ + F₂ − εᵢ − εⱼ (Fock operators minus orbital energies).

For orbitals i < j, the direct and exchange elements in the first theorem are vd = ⟨ij|fQg|ij⟩, vx = ⟨ji|fQg|ij⟩, bd = ⟨ij|fQHQf|ij⟩ and bx = ⟨ij|fQHQf|ji⟩. The singlet (+) and triplet (−) pair energies with amplitude c are taken as 2cV± + c²B±, where V± = vd ± vx and B± = bd ± bx. The s- and p-wave cusp conditions (SP ansatz) fix c = 1/2 for singlets and c = 1/4 for triplets.

In the second theorem, x is the amplitude c, bpos is B±, and vd instead denotes V±.
-/

open Real

namespace SingletAndTripletPairEnergiesIn

/-- For two distinct orbitals with the SP amplitudes, the singlet pair energy V₊ + B₊/4 plus three times the triplet pair energy V₋/2 + B₋/16 equals (5/2)·vd − (1/2)·vx + (7/16)·bd + (1/16)·bx. -/
theorem sp_singlet_plus_three_triplets_in_direct_and_exchange_elements (vd vx bd bx : ℝ) :
    vd + vx + (bd + bx) / 4 + 3 * ((vd - vx) / 2 + (bd - bx) / 16) = 5 / 2 * vd - 1 / 2 * vx + 7 / 16 * bd + 1 / 16 * bx := by
  ring

/-- For B± > 0, the energy 2cV± + c²B± of a singlet or triplet pair with amplitude c equals −(V±)²/B± + B±·(c + V±/B±)². -/
theorem pair_energy_completed_square (bpos x vd : ℝ) (hbpos : 0 < bpos) :
    2 * x * vd + x ^ 2 * bpos = (-vd ^ 2) / bpos + bpos * (x + vd / bpos) ^ 2 := by
  field_simp
  ring

end SingletAndTripletPairEnergiesIn
